import Mathlib

/-!
# Interleaved exposures: dose contrast and saturating resist response

A resist is patterned by n interleaved exposures whose sets of lines do not overlap and leave gaps between them. Each exposure deposits an effective dose of 1 on its own lines and a leaked dose g everywhere else, and doses add. A line therefore receives 1 + (n − 1)g and a gap receives ng. The count n is treated as a positive real number. The dose contrast is the difference of the line and gap doses divided by their sum.

If the resist's sites convert irreversibly and independently, at a rate proportional to the sites still available, the converted fraction after an accumulated effective dose D is C = 1 − exp(−sD). The dimensionless saturation parameter s > 0 measures how strongly one full dose depletes the resist. The derivative is taken with respect to D.
-/

open Real

namespace InterleavedExposuresDoseContrastAndSaturating

/-- For n exposures with leakage g > 0, the contrast between the line dose 1 + (n − 1)g and the gap dose ng equals (1 − g)/(1 + (2n − 1)g), provided the denominator is nonzero. -/
theorem dose_contrast_of_interleaved_exposures (g n : ℝ) (hg : 0 < g) (hn : 0 < n) (hne : 1 + (n - 1) * g + n * g ≠ 0)
    (hne1 : 1 + (2 * n - 1) * g ≠ 0) :
    (1 + (n - 1) * g - n * g) / (1 + (n - 1) * g + n * g) = (1 - g) / (1 + (2 * n - 1) * g) := by
  ring

/-- At every positive dose D, the converted fraction C = 1 − exp(−sD) satisfies dC/dD = s(1 − C): conversion per unit dose is s times the fraction of sites still unconverted. -/
theorem saturating_response_satisfies_rate_equation (s D : ℝ) (hs : 0 < s) (hD : 0 < D) :
    deriv (fun D ↦ 1 - exp ((-s) * D)) D = s * (1 - (1 - exp ((-s) * D))) := by
  have hder : HasDerivAt (fun D ↦ 1 - exp ((-s) * D)) _ D :=
    ((hasDerivAt_id' _).const_mul (-s)).exp.const_sub 1
  rw [hder.deriv]
  ring

end InterleavedExposuresDoseContrastAndSaturating
